import Mathlib

/-!
# Silicon emission in SiC oxidation with a finite surface removal rate

In dry oxidation of SiC, a fraction ν of the reacted silicon enters the oxide, diffuses quasi-steadily and is oxidized at a rate proportional to its concentration C. The interface reacts at the rate R = R₀(1−C(0)/Cₛ), with R₀ and the stopping concentration Cₛ constant. The outer surface removes silicon with flux hs·C. The oxide grows at the velocity v₀R/R₀, with v₀ constant.

Here z is the distance from the interface, xs the oxide thickness, Ds the diffusion coefficient, ls the loss length (C″ = C/ls²) and hs the surface rate constant. The dimensionless variables are u = xs/ls, y = tanh u, p = Ds/(hs·ls) and b = νR₀·ls/(Ds·Cₛ). A perfectly absorbing surface (perfect sink) has p = 0.

The model's rate law, taken as given, is R = R₀/(1+b·g), where g = (y+p)/(1+p·y) is the dimensionless interface concentration per injected flux.
-/

open Real

namespace SiliconEmissionInSicOxidationWith

/-- The concentration profile C(z) = sinh((xs−z)/ls) + Ds/(hs·ls)·cosh((xs−z)/ls) satisfies −Ds·C′(xs) = hs·C(xs): at the outer surface, the diffusive flux equals the removal flux. -/
theorem profile_satisfies_surface_flux_condition (xs ls Ds hs : ℝ) (hxs : 0 < xs) (hls : 0 < ls) (hDs : 0 < Ds) (hhs : 0 < hs) :
    (-Ds) * deriv (fun z ↦ sinh ((xs - z) / ls) + Ds / (hs * ls) * cosh ((xs - z) / ls)) xs = hs * (sinh ((xs - xs) / ls) + Ds / (hs * ls) * cosh ((xs - xs) / ls)) := by
  have hder : HasDerivAt (fun z ↦ sinh ((xs - z) / ls) + Ds / (hs * ls) * cosh ((xs - z) / ls)) _ xs :=
    (((hasDerivAt_id' _).const_sub xs).div_const ls).sinh.fun_add ((((hasDerivAt_id' _).const_sub xs).div_const ls).cosh.const_mul (Ds / (hs * ls)))
  rw [hder.deriv]
  simp only [Real.sinh_eq, Real.cosh_eq, Real.tanh_eq_sinh_div_cosh]
  field_simp
  ring

/-- At fixed y, the derivative of g = (y+p)/(1+p·y) with respect to p at the perfect sink p = 0 is 1−y². -/
theorem interface_concentration_first_order_coefficient (y : ℝ) (hy : 0 < y) (hne : 1 + 0 * y ≠ 0) :
    deriv (fun p ↦ (y + p) / (1 + p * y)) 0 = 1 - y ^ 2 := by
  have hder : HasDerivAt (fun p ↦ (y + p) / (1 + p * y)) _ 0 :=
    ((hasDerivAt_id' _).const_add y).fun_div (((hasDerivAt_id' _).mul_const y).const_add 1) (by positivity)
  rw [hder.deriv]
  ring

/-- The ratio (1+b·y)/(1+b·g) of the rate to the perfect-sink rate at equal thickness has the derivative −b(1−y²)/(1+b·y) with respect to p at p = 0. -/
theorem rate_ratio_first_order_coefficient (b y : ℝ) (hb : 0 < b) (hy : 0 < y) (hne : 1 + b * (y + 0) / (1 + 0 * y) ≠ 0)
    (hne1 : 1 + 0 * y ≠ 0) :
    deriv (fun p ↦ (1 + b * y) / (1 + b * (y + p) / (1 + p * y))) 0 = (-b) * (1 - y ^ 2) / (1 + b * y) := by
  have hder : HasDerivAt (fun p ↦ (1 + b * y) / (1 + b * (y + p) / (1 + p * y))) _ 0 :=
    (hasDerivAt_const _ (1 + b * y)).fun_div (((((hasDerivAt_id' _).const_add y).const_mul b).fun_div (((hasDerivAt_id' _).mul_const y).const_add 1) (by positivity)).const_add 1) (by positivity)
  rw [hder.deriv]
  field_simp
  ring

/-- The relative change of the rate from its perfect-sink value at equal thickness is exactly δ₁/(1+q), where δ₁ = −b·p(1−y²)/(1+b·y) is the first-order term and q = p(b+y)/(1+b·y). -/
theorem exact_relative_rate_change_from_first_order_term (b p y : ℝ) (hb : 0 < b) (hp : 0 < p) (hy : 0 < y) :
    (1 + b * y) / (1 + b * (y + p) / (1 + p * y)) - 1 = (-b) * p * (1 - y ^ 2) / (1 + b * y) / (1 + p * (b + y) / (1 + b * y)) := by
  field_simp
  ring

/-- The fraction q = p(b+y)/(1+b·y), by which the first-order term overstates the slowing, has the derivative p(1−b²)/(1+b·y)² with respect to y. -/
theorem derivative_of_first_order_overstatement (b p y : ℝ) (hb : 0 < b) (hp : 0 < p) (hy : 0 < y) :
    deriv (fun y ↦ p * (b + y) / (1 + b * y)) y = p * (1 - b ^ 2) / (1 + b * y) ^ 2 := by
  have hder : HasDerivAt (fun y ↦ p * (b + y) / (1 + b * y)) _ y :=
    (((hasDerivAt_id' _).const_add b).const_mul p).fun_div (((hasDerivAt_id' _).const_mul b).const_add 1) (by positivity)
  rw [hder.deriv]
  ring

/-- The growth time in units of ls/v₀, u + b·ln(cosh u + p·sinh u), has the derivative 1+b·g with respect to the scaled thickness u, with g taken at y = tanh u. This is the inverse relative rate R₀/R. -/
theorem growth_time_derivative_eq_inverse_rate (u b p : ℝ) (hu : 0 < u) (hb : 0 < b) (hp : 0 < p) :
    deriv (fun u ↦ u + b * log (cosh u + p * sinh u)) u = 1 + b * (tanh u + p) / (1 + p * tanh u) := by
  have hder : HasDerivAt (fun u ↦ u + b * log (cosh u + p * sinh u)) _ u :=
    (hasDerivAt_id' _).fun_add ((((hasDerivAt_id' _).cosh.fun_add ((hasDerivAt_id' _).sinh.const_mul p)).log (by positivity)).const_mul b)
  rw [hder.deriv]
  rw [Real.tanh_eq_sinh_div_cosh]
  field_simp

/-- The ratio (1+b)/(1+b·p) of the initial rate to the thick-film plateau rate, minus one, equals b(1−p)/(1+b·p). This is the apparent value of b that the perfect-sink law assigns to that ratio. -/
theorem apparent_b_from_initial_to_plateau_ratio (b p : ℝ) (hb : 0 < b) (hp : 0 < p) :
    (1 + b) / (1 + b * p) - 1 = b * (1 - p) / (1 + b * p) := by
  field_simp
  ring

end SiliconEmissionInSicOxidationWith
